import Mathlib

/-!
# Composition jumps in the growth of an Ag₃Sn layer

A layer of Ag₃Sn grows by one-dimensional interdiffusion between the Ag-Sn ζ phase and tin. Both neighbours are saturated and uniform, and every atom takes up the same volume in all phases. The compound exists over a narrow range of composition, and its tin profile is taken as linear across the layer.

Compositions are atomic fractions of tin: ua in the ζ phase, ui at the centre of the compound's range and ub in the tin phase, with ua < ui < ub. Counted from the centre of the range, the composition jump is ui − ua at the ζ interface and ub − ui at the tin interface. In this approximation, the thicknesses of ζ phase and tin that the layer replaces are in the ratio (ub − ui) : (ui − ua).
-/

open Real

namespace CompositionJumpsInTheGrowthOf

/-- If neither composition jump is zero, the sum of their reciprocals equals the difference in tin fraction between the two neighbours divided by the product of the jumps. -/
theorem sum_of_reciprocal_composition_jumps (ua ui ub : ℝ) (hne : ui - ua ≠ 0) (hne1 : ub - ui ≠ 0)
    (hne2 : (ub - ui) * (ui - ua) ≠ 0) :
    1 / (ui - ua) + 1 / (ub - ui) = (ub - ua) / ((ub - ui) * (ui - ua)) := by
  field_simp
  ring

/-- The tin fractions of the two neighbours, each multiplied by the composition jump at the opposite interface, add up to the compound's central tin fraction times the difference in tin fraction between the neighbours. -/
theorem neighbour_tin_fractions_weighted_by_opposite_jumps (ua ui ub : ℝ) :
    ua * (ub - ui) + ub * (ui - ua) = ui * (ub - ua) := by
  ring

end CompositionJumpsInTheGrowthOf
